import Mathlib

/-!
# Solute profiles ahead of a flat crystal front

A GaAs crystal grows with a flat front at constant speed v from a melt containing a little InAs, the solute. Transport is steady and one-dimensional, crystal and melt have equal molar density, and nothing diffuses in the crystal. D is the diffusion coefficient of the solute in the melt.

In the film model, stirring keeps the melt at the InAs mole fraction Cl beyond a stagnant film of thickness d. The equilibrium segregation coefficient k is the mole fraction in the crystal divided by that in the melt touching the front.

In the eddy model, stirring adds the diffusivity D·z²/l² at distance z from the front, so l is the distance at which it equals D. Dez is the total diffusivity at z. The mole fraction in the melt minus that in the crystal is nz at z and n0 at the front.
-/

open Real

namespace SoluteProfilesAheadOfAFlat

/-- Let the crystal growing from the stagnant film have the solute mole fraction k·Cl/(k + (1 − k)·exp(−v·d/D)). Then the solute profile in the film takes the bulk value Cl at the film's outer edge. -/
theorem film_profile_at_outer_edge_eq_bulk (v D d Cl k : ℝ) (hv : 0 < v) (hD : 0 < D) (hd : 0 < d) (hCl : 0 < Cl) (hk : 0 < k)
    (hne : k + (1 - k) * exp ((-v) * d / D) ≠ 0) :
    k * Cl / (k + (1 - k) * exp ((-v) * d / D)) + k * Cl / (k + (1 - k) * exp ((-v) * d / D)) * (1 - k) / k * exp ((-v) * d / D) = Cl := by
  grind

/-- For the total diffusivity D·(1 + z²/l²), the profile n0·exp(−(v·l/D)·arctan(z/l)) of the excess mole fraction satisfies the steady solute balance: the total diffusivity times the derivative of the excess with respect to z equals −v times the excess. -/
theorem arctan_profile_satisfies_eddy_solute_balance (z v D l n0 Dez nz : ℝ) (hz : 0 < z) (hv : 0 < v) (hD : 0 < D) (hl : 0 < l)
    (hn0 : 0 < n0) (eDez : Dez = D * (1 + z ^ 2 / l ^ 2))
    (enz : nz = n0 * exp ((-v) * l / D * arctan (z / l))) :
    Dez * deriv (fun z ↦ n0 * exp ((-v) * l / D * arctan (z / l))) z = (-v) * nz := by
  subst enz eDez
  have hder : HasDerivAt (fun z ↦ n0 * exp ((-v) * l / D * arctan (z / l))) _ z :=
    (((hasDerivAt_id' _).div_const l).arctan.const_mul ((-v) * l / D)).exp.const_mul n0
  rw [hder.deriv]
  field_simp

end SoluteProfilesAheadOfAFlat
